import Mathlib

/-!
# Sampling aperture and metastability window of a clocked regenerative latch

In a linear, noiseless, offset-free latch, the voltage v tracks the input u before the clock edge (time 0), dv/dt = (u−v)/tₛ, and afterwards regenerates, dv/dt = v/tᵣ + g·u. The decision is the sign of u weighted by the aperture: exp(t/tₛ)/tₛ before the edge, g·exp(−t/tᵣ) after.

In the sinusoid and aperture theorems, p is tₛ, q is tᵣ, gam is g·tᵣ, t is time, and om is the angular frequency of the input cos(om·t).

In the window theorems g=0, p is the gate resistance, q the node capacitance, k the feedback conductance and t the allowed decision time. The metastability window (range of data-step timings left undecided) is, for long t, W = 2pqΛ·exp(−tk/q), with Λ the fixed ratio of decision level to input amplitude.

For a data ramp, y is time since its start over tₛ, and a is its duration over 2tₛ.
-/

open Real

namespace SamplingApertureAndMetastabilityWindowOf

/-- The normalised aperture's second moment 2(p² + gam·q²)/(1 + gam), minus the square of its centroid (gam·q − p)/(1 + gam), equals p²[1 + 2·gam + 2·gam·ρ + gam(2 + gam)ρ²]/(1 + gam)², where ρ = q/p. -/
theorem aperture_variance_from_moments (p q gam : ℝ) (hp : 0 < p) (hq : 0 < q) (hgam : 0 < gam) :
    2 * (p ^ 2 + gam * q ^ 2) / (1 + gam) - ((gam * q - p) / (1 + gam)) ^ 2 = p ^ 2 * (1 + 2 * gam + 2 * gam * q / p + gam * (2 + gam) * (q / p) ^ 2) / (1 + gam) ^ 2 := by
  field_simp
  ring

/-- At gam = 0, the derivative of the aperture centroid (gam·q − p)/(1 + gam) with respect to the coupling gam is p + q, the sum of the tracking and regeneration time constants. -/
theorem aperture_centroid_slope_at_zero_coupling (p q : ℝ) (hp : 0 < p) (hq : 0 < q) :
    deriv (fun gam ↦ (gam * q - p) / (1 + gam)) 0 = p + q := by
  have hder : HasDerivAt (fun gam ↦ (gam * q - p) / (1 + gam)) _ 0 :=
    (((hasDerivAt_id' _).mul_const q).sub_const p).fun_div ((hasDerivAt_id' _).const_add 1) (by positivity)
  rw [hder.deriv]
  ring

/-- The function v = (cos(om·t) + om·p·sin(om·t))/(1 + om²p²) satisfies dv/dt = (cos(om·t) − v)/p, an equation of the tracking form with a sinusoidal input. The identity is stated for t > 0. -/
theorem sinusoid_response_satisfies_tracking_equation (t p om : ℝ) (ht : 0 < t) (hp : 0 < p) (hom : 0 < om) :
    deriv (fun t ↦ (cos (om * t) + om * p * sin (om * t)) / (1 + om ^ 2 * p ^ 2)) t = (cos (om * t) - (cos (om * t) + om * p * sin (om * t)) / (1 + om ^ 2 * p ^ 2)) / p := by
  have hder : HasDerivAt (fun t ↦ (cos (om * t) + om * p * sin (om * t)) / (1 + om ^ 2 * p ^ 2)) _ t :=
    (((hasDerivAt_id' _).const_mul om).cos.fun_add (((hasDerivAt_id' _).const_mul om).sin.const_mul (om * p))).div_const (1 + om ^ 2 * p ^ 2)
  rw [hder.deriv]
  field_simp
  ring

/-- At t = 0, the regeneration-phase expression S·exp(t/q) − gam·(cos(om·t) − om·q·sin(om·t))/(1 + om²q²), with S = 1/(1 + om²p²) + gam/(1 + om²q²), equals the tracking-phase value 1/(1 + om²p²). -/
theorem sinusoid_response_matches_at_clock_edge (p q gam om : ℝ) (hp : 0 < p) (hq : 0 < q) (hgam : 0 < gam) (hom : 0 < om) :
    (1 / (1 + om ^ 2 * p ^ 2) + gam / (1 + om ^ 2 * q ^ 2)) * exp (0 / q) - gam * (cos (om * 0) - om * q * sin (om * 0)) / (1 + om ^ 2 * q ^ 2) = 1 / (1 + om ^ 2 * p ^ 2) := by
  norm_num

/-- For the long-time window W/Λ = 2pq·exp(−tk/q), the logarithmic sensitivity to the gate resistance, p·∂ln(W/Λ)/∂p, is 1. -/
theorem window_log_sensitivity_to_resistance (t p q k : ℝ) (ht : 0 < t) (hp : 0 < p) (hq : 0 < q) (hk : 0 < k) :
    p * deriv (fun p ↦ log (2 * p * q * exp ((-t) * k / q))) p = 1 := by
  have hder : HasDerivAt (fun p ↦ log (2 * p * q * exp ((-t) * k / q))) _ p :=
    ((((hasDerivAt_id' _).const_mul 2).mul_const q).mul_const (exp ((-t) * k / q))).log (by positivity)
  rw [hder.deriv]
  field_simp

/-- The logarithmic sensitivity of the long-time window to the feedback conductance, k·∂ln(W/Λ)/∂k, is −tk/q. -/
theorem window_log_sensitivity_to_conductance (t p q k : ℝ) (ht : 0 < t) (hp : 0 < p) (hq : 0 < q) (hk : 0 < k) :
    k * deriv (fun k ↦ log (2 * p * q * exp ((-t) * k / q))) k = (-t) * k / q := by
  have hder : HasDerivAt (fun k ↦ log (2 * p * q * exp ((-t) * k / q))) _ k :=
    ((((hasDerivAt_id' _).const_mul (-t)).div_const q).exp.const_mul (2 * p * q)).log (by positivity)
  rw [hder.deriv]
  field_simp

/-- The logarithmic sensitivity of the long-time window to the node capacitance, q·∂ln(W/Λ)/∂q, is 1 + tk/q. -/
theorem window_log_sensitivity_to_capacitance (t p q k : ℝ) (ht : 0 < t) (hp : 0 < p) (hq : 0 < q) (hk : 0 < k) :
    q * deriv (fun q ↦ log (2 * p * q * exp ((-t) * k / q))) q = 1 + t * k / q := by
  have hder : HasDerivAt (fun q ↦ log (2 * p * q * exp ((-t) * k / q))) _ q :=
    (((hasDerivAt_id' _).const_mul (2 * p)).fun_mul ((hasDerivAt_const _ ((-t) * k)).fun_div (hasDerivAt_id' _) (by positivity)).exp).log (by positivity)
  rw [hder.deriv]
  field_simp
  ring

/-- With voltages in units of the input amplitude, v = −1 + (y − 1 + exp(−y))/a satisfies the tracking equation dv/dy = u − v for the ramp input u = −1 + y/a, at y > 0. -/
theorem ramp_response_satisfies_tracking_equation (y a : ℝ) (hy : 0 < y) (ha : 0 < a) :
    deriv (fun y ↦ (-1) + (y - 1 + exp (-y)) / a) y = (-1) + y / a - ((-1) + (y - 1 + exp (-y)) / a) := by
  have hder : HasDerivAt (fun y ↦ (-1) + (y - 1 + exp (-y)) / a) _ y :=
    ((((hasDerivAt_id' _).sub_const 1).fun_add (hasDerivAt_id' _).fun_neg.exp).div_const a).const_add (-1)
  rw [hder.deriv]
  ring

end SamplingApertureAndMetastabilityWindowOf
